import Mathlib

/-!
# Hole density of a partly compensated acceptor: mass action and charge neutrality

A uniform, neutral p-type semiconductor in thermal equilibrium contains independent acceptors (density N_A, level E_A above the valence band edge E_V, degeneracy g) and singly ionised donors (density N_D < N_A). Holes are nondegenerate; conduction electrons are neglected. Let η = (E_F−E_V)/kT, with Fermi level E_F and thermal energy kT, and let N_V be the effective valence-band density of states. The hole density is p = N_V·exp(−η), and the ratio of neutral to ionised acceptors is g·exp(E_A/kT−η). Their quotient is the mass-action constant K, and neutrality gives p(p+N_D)/(N_A−N_D−p) = K.

In mass_action_constant_independent_of_fermi_level, x is η, sa is E_A/kT, sr is N_V and sg is g. In the other two theorems, x is p, sd is N_D, sb is N_A−N_D, sa is N_A and sk is K.
-/

open Real

namespace HoleDensityOfAPartlyCompensated

/-- The hole density N_V·exp(−η) divided by the ratio of neutral to ionised acceptors, g·exp(E_A/kT−η), equals (N_V/g)·exp(−E_A/kT), which does not contain the Fermi level. -/
theorem mass_action_constant_independent_of_fermi_level (x sa sr sg : ℝ) (hx : 0 < x) (hsa : 0 < sa) (hsr : 0 < sr) (hsg : 0 < sg) :
    sr * exp (-x) / (sg * exp (sa - x)) = sr / sg * exp (-sa) := by
  simp only [Real.exp_add, Real.exp_sub, Real.exp_neg]
  field_simp

/-- At fixed doping and for p ≠ N_A−N_D, the quotient K(p) = p(p+N_D)/(N_A−N_D−p) has the logarithmic derivative (p/K)·dK/dp = 1 + p/(p+N_D) + p/(N_A−N_D−p). -/
theorem log_derivative_of_mass_action_quotient (x sb sd : ℝ) (hx : 0 < x) (hsb : 0 < sb) (hsd : 0 < sd)
    (hne : x * (x + sd) / (sb - x) ≠ 0) (hne1 : sb - x ≠ 0) :
    x * deriv (fun x ↦ x * (x + sd) / (sb - x)) x / (x * (x + sd) / (sb - x)) = 1 + x / (x + sd) + x / (sb - x) := by
  have hder : HasDerivAt (fun x ↦ x * (x + sd) / (sb - x)) _ x :=
    ((hasDerivAt_id' _).fun_mul ((hasDerivAt_id' _).add_const sd)).fun_div ((hasDerivAt_id' _).const_sub sb) hne1
  rw [hder.deriv]
  field_simp
  ring

/-- The quadratic p² + (N_D+K)p − K(N_A−N_D) of the hole-density equation equals (p+N_D)(p+K) − K·N_A. -/
theorem hole_density_quadratic_in_product_form (x sa sd sk : ℝ) (hx : 0 < x) (hsa : 0 < sa) (hsd : 0 < sd) (hsk : 0 < sk) :
    (x + sd) * (x + sk) - sk * sa = x ^ 2 + (sd + sk) * x - sk * (sa - sd) := by
  ring

end HoleDensityOfAPartlyCompensated
